import Mathlib

/-!
# Diffusion-controlled filling of a linear dopant trap at a silicon–oxide interface

Dopant with concentration C, initially uniform at C_b, diffuses by Fick's law in silicon (x > 0) bounded by an impermeable oxide. An initially empty interface trap, in local equilibrium with the silicon, holds σ = L·C(0) atoms per area. The length L is the thickness of silicon holding as many atoms as the trap at the interface concentration.

Time is replaced by u, the time integral of the diffusivity. The Laplace transform in u has variable p = q², with q > 0. The bounded transform of C/C_b is 1/q² + Bq·exp(−qx), so Bq is the signed coefficient of the decaying exponential, divided by C_b. Inversion gives the depletion 1 − C/C_b at depth x as the integral of exp[−y/L − (x + y)²/(4u)]/√(πu) over the auxiliary length y > 0. The theorems are algebraic steps of this solution.
-/

open Real

namespace DiffusionControlledFillingOfALinear

/-- For positive L and q, the coefficient Bq = −1/(q(q + 1/L)) satisfies L(1 + q²·Bq) = −q·Bq, the Laplace-transformed balance between the uptake of the initially empty trap and the diffusive supply. -/
theorem coefficient_satisfies_transformed_interface_balance (L q Bq : ℝ) (hL : 0 < L) (hq : 0 < q) (eBq : Bq = (-1) / (q * (q + 1 / L))) :
    L * (1 + q ^ 2 * Bq) = (-q) * Bq := by
  subst eBq
  field_simp
  ring

/-- For positive L and q and Bq = −1/(q(q + 1/L)), the transformed trapped dose divided by C_b, L(1/q² + Bq), equals L/(q²(1 + Lq)). -/
theorem transformed_trapped_dose_closed_form (L q Bq : ℝ) (hL : 0 < L) (hq : 0 < q) (eBq : Bq = (-1) / (q * (q + 1 / L))) :
    L * (1 / q ^ 2 + Bq) = L / (q ^ 2 * (1 + L * q)) := by
  subst eBq
  field_simp
  ring

/-- For positive x, y, u and L, completing the square in y turns y/L + (x + y)²/(4u), the negative of the exponent in the depletion integral, into (x + y + 2u/L)²/(4u) − x/L − u/L². -/
theorem depletion_exponent_completed_square (x y u L : ℝ) (hx : 0 < x) (hy : 0 < y) (hu : 0 < u) (hL : 0 < L) :
    y / L + (x + y) ^ 2 / (4 * u) = (x + y + 2 * u / L) ^ 2 / (4 * u) - x / L - u / L ^ 2 := by
  field_simp
  ring

end DiffusionControlledFillingOfALinear
